import Mathlib

/-!
# Activity derivatives for the osmotic pressure of a binary solution

A liquid solution of solvent 1 and non-electrolyte solute 2 is in osmotic equilibrium with pure solvent across a membrane that passes only the solvent. The molar excess Gibbs energy is taken as Gᴱ = RT·g·x₁x₂, with mole fractions x₁, x₂ and a dimensionless interaction parameter g independent of composition and pressure. In the theorems, n1 and n2 are the amounts of solvent and solute, x is the solute mole fraction x₂, and log is the natural logarithm. The total excess Gibbs energy divided by RT is g·n1·n2/(n1 + n2); its derivative with respect to each amount is that component's ln γ, where γ is the activity coefficient. The activities aᵢ = γᵢxᵢ then obey ln a₁ = log(1 − x) + g·x² and ln a₂ = log x + g·(1 − x)².
-/

open Real

namespace ActivityDerivativesForTheOsmoticPressure

/-- For positive amounts, the derivative of the total excess Gibbs energy over RT with respect to the solvent amount n1, which is ln γ₁, equals g times the square of the solute mole fraction. -/
theorem solvent_log_activity_coefficient (n1 n2 g : ℝ) (hn1 : 0 < n1) (hn2 : 0 < n2) :
    deriv (fun n1 ↦ g * n1 * n2 / (n1 + n2)) n1 = g * (n2 / (n1 + n2)) ^ 2 := by
  have hder : HasDerivAt (fun n1 ↦ g * n1 * n2 / (n1 + n2)) _ n1 :=
    (((hasDerivAt_id' _).const_mul g).mul_const n2).fun_div ((hasDerivAt_id' _).add_const n2) (by positivity)
  rw [hder.deriv]
  field_simp
  ring

/-- For positive amounts, the derivative of the total excess Gibbs energy over RT with respect to the solute amount n2, which is ln γ₂, equals g times the square of the solvent mole fraction. -/
theorem solute_log_activity_coefficient (n1 n2 g : ℝ) (hn1 : 0 < n1) (hn2 : 0 < n2) :
    deriv (fun n2 ↦ g * n1 * n2 / (n1 + n2)) n2 = g * (n1 / (n1 + n2)) ^ 2 := by
  have hder : HasDerivAt (fun n2 ↦ g * n1 * n2 / (n1 + n2)) _ n2 :=
    ((hasDerivAt_id' _).const_mul (g * n1)).fun_div ((hasDerivAt_id' _).const_add n1) (by positivity)
  rw [hder.deriv]
  field_simp
  ring

/-- For x > 0 and x ≠ 1, the derivative of ln a₂ with respect to x, multiplied by the solute-to-solvent mole ratio x/(1 − x), equals 1/(1 − x) − 2·g·x. -/
theorem mole_ratio_mul_deriv_log_solute_activity (x g : ℝ) (hx : 0 < x) (hne : 1 - x ≠ 0) :
    x / (1 - x) * deriv (fun x ↦ log x + g * (1 - x) ^ 2) x = 1 / (1 - x) - 2 * g * x := by
  have hder : HasDerivAt (fun x ↦ log x + g * (1 - x) ^ 2) _ x :=
    ((hasDerivAt_id' _).log (by positivity)).fun_add ((((hasDerivAt_id' _).const_sub 1).fun_pow 2).const_mul g)
  rw [hder.deriv]
  field_simp
  ring

/-- For x > 0 and x ≠ 1, the derivative of −ln a₁ = −log(1 − x) − g·x² with respect to x equals 1/(1 − x) − 2·g·x. -/
theorem deriv_neg_log_solvent_activity (x g : ℝ) (hx : 0 < x) (hne : 1 - x ≠ 0) :
    deriv (fun x ↦ (-log (1 - x)) - g * x ^ 2) x = 1 / (1 - x) - 2 * g * x := by
  have hder : HasDerivAt (fun x ↦ (-log (1 - x)) - g * x ^ 2) _ x :=
    (((hasDerivAt_id' _).const_sub 1).log hne).fun_neg.fun_sub (((hasDerivAt_id' _).fun_pow 2).const_mul g)
  rw [hder.deriv]
  ring

end ActivityDerivativesForTheOsmoticPressure
